import Mathlib

/-!
# Hansen distance of a binary solvent blend from a polymer

Solvents A and B are mixed to dissolve a polymer P. Each substance has Hansen parameters δ_D (dispersion), δ_P (polar) and δ_H (hydrogen bonding). Mixing is ideal: each parameter of the blend is the average of those of A and B, weighted by volume fraction. The volume fraction of A is x, that of B is 1 − x.

The coordinates (2δ_D, δ_P, δ_H) are (a1, a2, a3) for A, (b1, b2, b3) for B and (p1, p2, p3) for P. In them the Hansen distance is the Euclidean distance. The squared Hansen distances are gs between the blend and P, dds between A and B, and wws between P and B. The dot product of the vectors from B to P and from B to A is wds. Where dds ≠ 0 is assumed, A and B differ in at least one parameter.
-/

open Real

namespace HansenDistanceOfABinarySolvent

/-- The squared Hansen distance between the blend and the polymer is dds times the square of x − wds/dds, plus the term wws − wds²/dds, which does not contain x. -/
theorem blend_distance_sq_eq_completed_square (x a1 a2 a3 b1 b2 b3 p1 p2 p3 dds gs wds wws : ℝ) (hne : dds ≠ 0)
    (edds : dds = (a1 - b1) ^ 2 + (a2 - b2) ^ 2 + (a3 - b3) ^ 2)
    (egs : gs = (x * a1 + (1 - x) * b1 - p1) ^ 2 + (x * a2 + (1 - x) * b2 - p2) ^ 2 + (x * a3 + (1 - x) * b3 - p3) ^ 2)
    (ewds : wds = (p1 - b1) * (a1 - b1) + (p2 - b2) * (a2 - b2) + (p3 - b3) * (a3 - b3))
    (ewws : wws = (p1 - b1) ^ 2 + (p2 - b2) ^ 2 + (p3 - b3) ^ 2) :
    gs = dds * (x - wds / dds) ^ 2 + wws - wds ^ 2 / dds := by
  subst ewws ewds egs edds
  field_simp
  ring

/-- Exchanging solvents A and B turns the quotient wds/dds into 1 − wds/dds. -/
theorem quotient_of_exchanged_solvents_eq_one_sub (a1 a2 a3 b1 b2 b3 p1 p2 p3 dds wds : ℝ) (hne : dds ≠ 0)
    (edds : dds = (a1 - b1) ^ 2 + (a2 - b2) ^ 2 + (a3 - b3) ^ 2)
    (ewds : wds = (p1 - b1) * (a1 - b1) + (p2 - b2) * (a2 - b2) + (p3 - b3) * (a3 - b3)) :
    ((p1 - a1) * (b1 - a1) + (p2 - a2) * (b2 - a2) + (p3 - a3) * (b3 - a3)) / dds = 1 - wds / dds := by
  subst ewds edds
  field_simp
  ring

/-- The squared Hansen distance of pure B from the polymer minus that of pure A equals 2·wds − dds. -/
theorem pure_solvent_distance_sq_difference (a1 a2 a3 b1 b2 b3 p1 p2 p3 dds wds : ℝ)
    (edds : dds = (a1 - b1) ^ 2 + (a2 - b2) ^ 2 + (a3 - b3) ^ 2)
    (ewds : wds = (p1 - b1) * (a1 - b1) + (p2 - b2) * (a2 - b2) + (p3 - b3) * (a3 - b3)) :
    (0 * a1 + (1 - 0) * b1 - p1) ^ 2 + (0 * a2 + (1 - 0) * b2 - p2) ^ 2 + (0 * a3 + (1 - 0) * b3 - p3) ^ 2 - ((1 * a1 + (1 - 1) * b1 - p1) ^ 2 + (1 * a2 + (1 - 1) * b2 - p2) ^ 2 + (1 * a3 + (1 - 1) * b3 - p3) ^ 2) = 2 * wds - dds := by
  subst ewds edds
  ring

end HansenDistanceOfABinarySolvent
